import Mathlib

/-!
# Charge of donors that bind vacancies

A donor in a semiconductor is either isolated, with charge +1, or paired with a vacancy, with charge −1 (in elementary charges). Forming a pair takes up one neutral vacancy and two electrons. Donors are independent and in equilibrium with electrons and vacancies at temperature T.

The isolated donor has weight 1 and the pair has total weight aa·exp(2·ee + vv). Here aa = w·exp(−G/kT), where w is the number of pair states per state of the isolated donor and G is the Gibbs energy of pair formation, with the electrons taken from the conduction-band edge and the removed atom going to the crystal surface. ee = μ/kT and vv = μ_V/kT contain the chemical potentials of electrons (from the band edge) and vacancies (from equilibrium with the surface).

For Boltzmann statistics, the ratio of pairs to isolated donors is kk·nn², with electron density nn and equilibrium constant kk. nt is the total donor density.
-/

open Real

namespace ChargeOfDonorsThatBindVacancies

/-- The derivative of the logarithm of the sum of weights with respect to vv equals the probability that a donor is paired with a vacancy. -/
theorem deriv_log_weight_sum_eq_pair_probability (aa ee vv : ℝ) (haa : 0 < aa) :
    deriv (fun vv ↦ log (1 + aa * exp (2 * ee + vv))) vv = aa * exp (2 * ee + vv) / (1 + aa * exp (2 * ee + vv)) := by
  have hder : HasDerivAt (fun vv ↦ log (1 + aa * exp (2 * ee + vv))) _ vv :=
    ((((hasDerivAt_id' _).const_add (2 * ee)).exp.const_mul aa).const_add 1).log (by positivity)
  rw [hder.deriv]
  ring

/-- One minus the derivative of the logarithm of the sum of weights with respect to ee equals the mean charge of a donor, which is the weight of the isolated form minus that of the pair, divided by their sum. -/
theorem one_sub_deriv_log_weight_sum_eq_mean_donor_charge (aa ee vv : ℝ) (haa : 0 < aa) :
    1 - deriv (fun ee ↦ log (1 + aa * exp (2 * ee + vv))) ee = (1 - aa * exp (2 * ee + vv)) / (1 + aa * exp (2 * ee + vv)) := by
  have hder : HasDerivAt (fun ee ↦ log (1 + aa * exp (2 * ee + vv))) _ ee :=
    (((((hasDerivAt_id' _).const_mul 2).add_const vv).exp.const_mul aa).const_add 1).log (by positivity)
  rw [hder.deriv]
  field_simp
  ring

/-- The density of isolated donors minus the density of pairs equals the total donor density times (1 − kk·nn²)/(1 + kk·nn²). -/
theorem isolated_sub_paired_donor_density (nn kk nt : ℝ) (hnn : 0 < nn) (hkk : 0 < kk) (hnt : 0 < nt) :
    nt / (1 + kk * nn ^ 2) - kk * nn ^ 2 * nt / (1 + kk * nn ^ 2) = nt * (1 - kk * nn ^ 2) / (1 + kk * nn ^ 2) := by
  ring

end ChargeOfDonorsThatBindVacancies
